import Mathlib

/-!
# Algebraic steps toward the Guggenheim formula for dipole moments in dilute solution

A polar solute is dissolved in a nonpolar solvent. The premises are the Lorentz local field F = E + P/(3ε₀), independently orienting dipoles, additive volumes, and atomic polarisability proportional to molar volume.

G is the total polarisability per volume, orientation included, so P = GF. eo is the vacuum permittivity ε₀, and pf is the ratio P/E of polarisation to macroscopic field. Both epm and ee denote the solution's static relative permittivity ε; nn is its squared refractive index n². z is the solute's molar concentration c, va and vb are the molar volumes of solvent and solute, and qa is the atomic polarisability of a solvent molecule. ea and na are the pure solvent's ε₁ and n₁². sa and sb are the slopes dε/dc and d(n²)/dc at c = 0.
-/

open Real

namespace AlgebraicStepsTowardTheGuggenheimFormula

/-- With ε = 1 + P/(ε₀E), the ratio of local to macroscopic field, 1 + P/(3ε₀E), equals (ε + 2)/3. -/
theorem lorentz_field_factor (G eo pf epm : ℝ) (hG : 0 < G) (heo : 0 < eo) (hne : 1 - G / (3 * eo) ≠ 0)
    (epf : pf = G / (1 - G / (3 * eo))) (eepm : epm = 1 + pf / eo) :
    1 + pf / (3 * eo) = (epm + 2) / 3 := by
  subst eepm epf
  ring

/-- If P/E = G/(1 − G/(3ε₀)), as the Lorentz field gives, and ε = 1 + P/(ε₀E), then (ε − 1)/(ε + 2) = G/(3ε₀). -/
theorem debye_equation_from_lorentz_polarisation (G eo pf epm : ℝ) (hG : 0 < G) (heo : 0 < eo) (hne : 1 - G / (3 * eo) ≠ 0)
    (hne1 : epm + 2 ≠ 0) (epf : pf = G / (1 - G / (3 * eo))) (eepm : epm = 1 + pf / eo) :
    (epm - 1) / (epm + 2) = G / (3 * eo) := by
  subst eepm epf
  grind

/-- The static fraction (ε − 1)/(ε + 2) minus the optical fraction (n² − 1)/(n² + 2) equals 3(ε − n²)/((ε + 2)(n² + 2)). -/
theorem static_minus_optical_fraction (ee nn : ℝ) (hee : 0 < ee) (hnn : 0 < nn) :
    (ee - 1) / (ee + 2) - (nn - 1) / (nn + 2) = 3 * (ee - nn) / ((ee + 2) * (nn + 2)) := by
  field_simp
  ring

/-- With solvent concentration (1 − z·vb)/va and solute atomic polarisability qa·vb/va, the concentration-weighted sum of the atomic polarisabilities equals the pure-solvent value qa/va, independent of the solute concentration z. -/
theorem atomic_polarisability_sum_independent_of_concentration (z va vb qa : ℝ) (hz : 0 < z) (hva : 0 < va) (hvb : 0 < vb) (hqa : 0 < qa) :
    (1 - z * vb) / va * qa + z * qa * vb / va = qa / va := by
  ring

/-- In units of 27ε₀kT/N_A, the squared dipole moment is (sa − sb)/((ε₁ + 2)(n₁² + 2)) in Guggenheim's form and sa/(ε₁ + 2)² − sb/(n₁² + 2)² in the two-slope form. For positive ε₁, n₁², sa and sb, the first expression minus the second equals (ε₁ − n₁²)/((ε₁ + 2)(n₁² + 2)) times [sa/(ε₁ + 2) + sb/(n₁² + 2)]. -/
theorem guggenheim_minus_two_slope_form (ea na sa sb : ℝ) (hea : 0 < ea) (hna : 0 < na) (hsa : 0 < sa) (hsb : 0 < sb) :
    (sa - sb) / ((ea + 2) * (na + 2)) - sa / (ea + 2) ^ 2 + sb / (na + 2) ^ 2 = (ea - na) / ((ea + 2) * (na + 2)) * (sa / (ea + 2) + sb / (na + 2)) := by
  field_simp
  ring

end AlgebraicStepsTowardTheGuggenheimFormula
